import Mathlib

/-!
# Atmospheric burden, emission and lifetime of a gas under exponentially growing emission

A gas with atmospheric burden (total mass) B is emitted at the global rate E and removed by first-order sinks with constant total lifetime T. Mass conservation gives the budget E = dB/dt + B/T. The emission grows with time t as E = E0·exp(g·t), with relative growth rate g; E0 and B0 are the emission and burden at t = 0. In the asymptotic regime, once the transient is negligible, dB/dt = g·B. Es and Bs are the emission and burden at one moment in this regime, related by Bs = Es/(g + 1/T). The loss fraction f = 1/(1 + g·T) is then the removal rate divided by the emission. A top-down estimate infers the emission from the burden. Th is a trial lifetime, and ep is the relative uncertainty of an emission inventory. All variables in the theorems are positive.
-/

open Real

namespace AtmosphericBurdenEmissionAndLifetimeOf

/-- The burden B(t) = E0·exp(g·t)/(g + 1/T) + (B0 − E0/(g + 1/T))·exp(−t/T) satisfies the mass budget dB/dt + B/T = E0·exp(g·t) for t > 0. -/
theorem burden_solves_budget_for_exponential_emission (g T t E0 B0 : ℝ) (hg : 0 < g) (hT : 0 < T) (ht : 0 < t) (hE0 : 0 < E0) (hB0 : 0 < B0) :
    deriv (fun t ↦ E0 * exp (g * t) / (g + 1 / T) + (B0 - E0 / (g + 1 / T)) * exp ((-t) / T)) t + (E0 * exp (g * t) / (g + 1 / T) + (B0 - E0 / (g + 1 / T)) * exp ((-t) / T)) / T = E0 * exp (g * t) := by
  have hder : HasDerivAt (fun t ↦ E0 * exp (g * t) / (g + 1 / T) + (B0 - E0 / (g + 1 / T)) * exp ((-t) / T)) _ t :=
    ((((hasDerivAt_id' _).const_mul g).exp.const_mul E0).div_const (g + 1 / T)).fun_add (((hasDerivAt_id' _).fun_neg.div_const T).exp.const_mul (B0 - E0 / (g + 1 / T)))
  rw [hder.deriv]
  field_simp
  ring

/-- The asymptotic burden Es/(g + 1/T) equals the steady-state burden Es·T multiplied by the loss fraction 1/(1 + g·T). -/
theorem asymptotic_burden_eq_loss_fraction_mul_steady_state (g T Es : ℝ) (hg : 0 < g) (hT : 0 < T) (hEs : 0 < Es) :
    Es / (g + 1 / T) = Es * T / (1 + g * T) := by
  field_simp
  ring

/-- At fixed emission and growth rate, the logarithmic derivative of the asymptotic burden with respect to the lifetime, ∂ln B/∂ln T, equals the loss fraction 1/(1 + g·T). -/
theorem burden_sensitivity_to_lifetime_eq_loss_fraction (g T Es : ℝ) (hg : 0 < g) (hT : 0 < T) (hEs : 0 < Es) :
    T * deriv (fun T ↦ log (Es / (g + 1 / T))) T = 1 / (1 + g * T) := by
  have hder : HasDerivAt (fun T ↦ log (Es / (g + 1 / T))) _ T :=
    ((hasDerivAt_const _ Es).fun_div (((hasDerivAt_const _ 1).fun_div (hasDerivAt_id' _) (by positivity)).const_add g) (by positivity)).log (by positivity)
  rw [hder.deriv]
  field_simp
  ring

/-- At fixed burden and growth rate, the lifetime 1/(Es/Bs − g) inferred from an emission Es has the relative sensitivity (Es/T)·∂T/∂Es = −(1 + g·T) at Es = Bs·(g + 1/T). -/
theorem inferred_lifetime_sensitivity_to_emission_eq_neg_inverse_loss_fraction (g T Bs : ℝ) (hg : 0 < g) (hT : 0 < T) (hBs : 0 < Bs)
    (hne : Bs * (g + 1 / T) / Bs - g ≠ 0) :
    Bs * (g + 1 / T) * deriv (fun Es ↦ 1 / (Es / Bs - g)) (Bs * (g + 1 / T)) / T = -(1 + g * T) := by
  have hder : HasDerivAt (fun Es ↦ 1 / (Es / Bs - g)) _ (Bs * (g + 1 / T)) :=
    (hasDerivAt_const _ 1).fun_div (((hasDerivAt_id' _).div_const Bs).sub_const g) (by positivity)
  rw [hder.deriv]
  field_simp
  ring

/-- For an emission higher than the central value by the factor 1 + ep, at the same burden and growth rate, the inferred reciprocal lifetime (1 + ep)·(g + 1/T) − g equals (1 + ep·(1 + g·T))/T. -/
theorem inverse_lifetime_at_upper_inventory_limit (g T ep : ℝ) (hg : 0 < g) (hT : 0 < T) (hep : 0 < ep) :
    (1 + ep) * (g + 1 / T) - g = (1 + ep * (1 + g * T)) / T := by
  field_simp
  ring

/-- At fixed burden and lifetime, the top-down emission E = Bs·(g + 1/T) has the logarithmic derivative ∂ln E/∂ln g = 1 − 1/(1 + g·T), one minus the loss fraction. -/
theorem emission_sensitivity_to_growth_rate_eq_one_sub_loss_fraction (g T Bs : ℝ) (hg : 0 < g) (hT : 0 < T) (hBs : 0 < Bs) :
    g * deriv (fun g ↦ log (Bs * (g + 1 / T))) g = 1 - 1 / (1 + g * T) := by
  have hder : HasDerivAt (fun g ↦ log (Bs * (g + 1 / T))) _ g :=
    (((hasDerivAt_id' _).add_const (1 / T)).const_mul Bs).log (by positivity)
  rw [hder.deriv]
  field_simp
  ring

/-- At fixed burden and growth rate, the top-down emission E = Bs·(g + 1/T) has the logarithmic derivative ∂ln E/∂ln T = −1/(1 + g·T), the negative of the loss fraction. -/
theorem emission_sensitivity_to_lifetime_eq_neg_loss_fraction (g T Bs : ℝ) (hg : 0 < g) (hT : 0 < T) (hBs : 0 < Bs) :
    T * deriv (fun T ↦ log (Bs * (g + 1 / T))) T = (-1) / (1 + g * T) := by
  have hder : HasDerivAt (fun T ↦ log (Bs * (g + 1 / T))) _ T :=
    ((((hasDerivAt_const _ 1).fun_div (hasDerivAt_id' _) (by positivity)).const_add g).const_mul Bs).log (by positivity)
  rw [hder.deriv]
  field_simp
  ring

/-- Using the trial lifetime Th in place of T changes the top-down emission g·Bs + Bs/T by the relative amount (T/Th − 1)/(1 + g·T). -/
theorem relative_emission_error_for_trial_lifetime (g T Th Bs : ℝ) (hg : 0 < g) (hT : 0 < T) (hTh : 0 < Th) (hBs : 0 < Bs) :
    (g * Bs + Bs / Th) / (g * Bs + Bs / T) - 1 = (T / Th - 1) / (1 + g * T) := by
  field_simp
  ring

end AtmosphericBurdenEmissionAndLifetimeOf
